import Mathlib

/-!
# Water-assisted ligand removal by a direct and a relay path

Water removes dimethylamide ligands from a zirconia surface. The ligands are equivalent and react independently and irreversibly. Each has a donor site and a relay site, which hold at most one water molecule each and fill independently, in equilibrium with the gas at constant water pressure p. Both sites have the adsorption constant K, and u = K·p. A ligand reacts at rate a1 by the direct path if its donor site is filled; the relay path adds the rate a2 if both sites are filled. The ratio a2/a1 is b. The exposure is p times the time needed to reach a fixed remaining fraction of ligands. Divided by its low-pressure limit, it is the reduced exposure (1 + u)²/(1 + (1 + b)·u).
-/

open Real

namespace WaterAssistedLigandRemovalByA

/-- The removal rate averaged over the four site states, with weights 1, u, u and u², equals a1·θ + a2·θ², where θ = u/(1 + u) is the occupancy of a site. -/
theorem mean_rate_over_site_states_eq_direct_add_relay (u a1 a2 : ℝ) (hu : 0 < u) (ha1 : 0 < a1) (ha2 : 0 < a2) :
    (a1 * u + (a1 + a2) * u ^ 2) / (1 + u) ^ 2 = a1 * u / (1 + u) + a2 * (u / (1 + u)) ^ 2 := by
  field_simp
  ring

/-- At u = 1/b, the reduced exposure is (b + 1)²/(b·(2b + 1)). -/
theorem reduced_exposure_at_inverse_rate_ratio (b : ℝ) (hb : 0 < b) :
    (1 + 1 / b) ^ 2 / (1 + (1 + b) * (1 / b)) = (b + 1) ^ 2 / (b * (2 * b + 1)) := by
  field_simp
  ring

/-- The derivative of the logarithm of the reduced exposure with respect to u is ((1 + b)·u − (b − 1))/((1 + u)·(1 + (1 + b)·u)). -/
theorem deriv_log_reduced_exposure (u b : ℝ) (hu : 0 < u) (hb : 0 < b) :
    deriv (fun u ↦ log ((1 + u) ^ 2 / (1 + (1 + b) * u))) u = ((1 + b) * u - (b - 1)) / ((1 + u) * (1 + (1 + b) * u)) := by
  have hder : HasDerivAt (fun u ↦ log ((1 + u) ^ 2 / (1 + (1 + b) * u))) _ u :=
    ((((hasDerivAt_id' _).const_add 1).fun_pow 2).fun_div (((hasDerivAt_id' _).const_mul (1 + b)).const_add 1) (by positivity)).log (by positivity)
  rw [hder.deriv]
  field_simp
  ring

end WaterAssistedLigandRemovalByA
